import Mathlib

/-!
# Resistivity saturation in a metal: mean free path, ideal resistivity and collision intervals

A metal is modelled as a degenerate, isotropic electron gas with spin degeneracy 2 and a parabolic band, in a weak, uniform, static electric field. Here k is the Fermi wavevector, q the elementary charge, hb the reduced Planck constant ħ, ms the band mass, and path the Fermi speed times the mean lifetime of field-imparted momentum.

In the saturation model, this momentum survives in full while an electron crosses one interatomic distance at the Fermi speed, and is then lost at a constant rate. rs is the resistivity when path equals that distance; ri is the resistivity with the same loss rate but no protected time.

The collision-interval theorem has a different premise: collisions fully randomise the velocity and are separated by independent intervals of at least t0, beyond which the collision rate is 1/t.
-/

open Real

namespace ResistivitySaturationInAMetalMean

/-- The resistivity ms/(n q² τ), with electron density n = k³/(3π²) and momentum lifetime τ = path/(hb k/ms), equals 3π² hb/(q² k² path). -/
theorem resistivity_from_fermi_wavevector_and_mean_free_path (k q hb ms path : ℝ) (hk : 0 < k) (hq : 0 < q) (hhb : 0 < hb) (hms : 0 < ms)
    (hpath : 0 < path) :
    ms / (k ^ 3 / (3 * π ^ 2) * q ^ 2 * (path / (hb * k / ms))) = 3 * π ^ 2 * hb / (q ^ 2 * k ^ 2 * path) := by
  field_simp

/-- If ρ = ri rs/(ri + rs) is the parallel-resistor value, then dividing ρ by 1 − ρ/rs gives back the ideal resistivity ri. -/
theorem ideal_resistivity_from_parallel_resistor_formula (ri rs : ℝ) (hri : 0 < ri) (hrs : 0 < rs) (hne : 1 - ri / (ri + rs) ≠ 0) :
    ri * rs / (ri + rs) / (1 - ri / (ri + rs)) = ri := by
  grind

/-- The mean interval between collisions, t + t0, minus the effective time that enters the conductivity, t + t0²/(2(t + t0)), equals t0(2t + t0)/(2(t + t0)). -/
theorem mean_collision_interval_sub_effective_time (t t0 : ℝ) (ht : 0 < t) (ht0 : 0 < t0) :
    t + t0 - (t + t0 ^ 2 / (2 * (t + t0))) = t0 * (2 * t + t0) / (2 * (t + t0)) := by
  field_simp
  ring

end ResistivitySaturationInAMetalMean
